import Mathlib

/-!
# Bond stretching of a linear rotor in an optical centrifuge

An optical centrifuge spins up a linear symmetric molecule, such as CS₂, with a rotating light polarisation. Each outer atom has mass mm and is bound to the central atom by an uncoupled harmonic spring with force constant kk and rest length rr. The molecule and its bond length follow the rotation quasi-statically; w is the angular frequency of rotation. With x = mm·w²/kk (physically x < 1), the stretched bond length is rr/(1 − x) and the angular momentum is L = I₀·w/(1 − x)², where I₀ = 2·mm·rr² is the moment of inertia at rest.

In the quantum description, the levels to first order in the stretching are taken as E(Jn) = b·Jn(Jn + 1) − d·Jn²(Jn + 1)². Here Jn is the rotational quantum number, treated as real, b the rotational constant and d the centrifugal distortion constant, both energies. The light drives transitions Jn → Jn + 2.
-/

open Real

namespace BondStretchingOfALinearRotor

/-- For x = mm·w²/kk ≠ 1, the bond length r = rr/(1 − x) satisfies kk·(r − rr) = mm·w²·r: the spring force equals the centripetal force on an outer atom. -/
theorem stretched_bond_length_balances_centripetal_force (w mm kk rr : ℝ) (hmm : 0 < mm) (hkk : 0 < kk) (hrr : 0 < rr)
    (hne : 1 - mm * w ^ 2 / kk ≠ 0) :
    kk * (rr / (1 - mm * w ^ 2 / kk) - rr) = mm * w ^ 2 * rr / (1 - mm * w ^ 2 / kk) := by
  grind

/-- For x = mm·w²/kk ≠ 1, the derivative of L/I₀ = w/(1 − x)² with respect to the angular frequency w is (1 + 3x)/(1 − x)³. -/
theorem deriv_scaled_angular_momentum_wrt_angular_frequency (w mm kk : ℝ) (hmm : 0 < mm) (hkk : 0 < kk) (hne : (1 - mm * w ^ 2 / kk) ^ 2 ≠ 0)
    (hne1 : (1 - mm * w ^ 2 / kk) ^ 3 ≠ 0) :
    deriv (fun w ↦ w / (1 - mm * w ^ 2 / kk) ^ 2) w = (1 + 3 * mm * w ^ 2 / kk) / (1 - mm * w ^ 2 / kk) ^ 3 := by
  have hder : HasDerivAt (fun w ↦ w / (1 - mm * w ^ 2 / kk) ^ 2) _ w :=
    (hasDerivAt_id' _).fun_div ((((((hasDerivAt_id' _).fun_pow 2).const_mul mm).div_const kk).const_sub 1).fun_pow 2) hne
  rw [hder.deriv]
  grind

/-- For the rotational levels with centrifugal distortion, the spacing E(Jn + 2) − E(Jn) equals 2·(2·b·y − d·(4y³ + 3y)), where y = Jn + 3/2. -/
theorem level_spacing_with_centrifugal_distortion (Jn b d : ℝ) (hJn : 0 < Jn) (hb : 0 < b) (hd : 0 < d) :
    b * (Jn + 2) * (Jn + 3) - d * (Jn + 2) ^ 2 * (Jn + 3) ^ 2 - b * Jn * (Jn + 1) + d * Jn ^ 2 * (Jn + 1) ^ 2 = 2 * (2 * b * (Jn + 3 / 2) - d * (4 * (Jn + 3 / 2) ^ 3 + 3 * (Jn + 3 / 2))) := by
  ring

end BondStretchingOfALinearRotor
